# For a fixed Hamiltonian in a finite basis, raising the core level shift never increases the ground-state core occupation

**Q:** I run a valence calculation with a model core potential. The core electrons have been removed, so a term $BN$ penalises valence electrons that fall into the core orbitals. The ground state still shows some core character, so I raise $B$ and run again. I count on the core occupation not going up. For one electron I believe it, but for a correlated state, where everything rearranges?

**A:** Correlation makes no difference as long as $H$ and $N$ stay fixed. Let $x_1$ and $x_2$ be normalised ground vectors of $H+B_1N$ and $H+B_2N$, with energies $E_1$ and $E_2$ and $B_1<B_2$. Write $h_i=\langle x_i,Hx_i\rangle$ and $n_i=\langle x_i,Nx_i\rangle$, so that $E_i=h_i+B_in_i$. Now use each vector as a trial state for the other shift:

$$E_1\le h_2+B_1n_2=E_2-(B_2-B_1)n_2,$$
$$E_2\le h_1+B_2n_1=E_1+(B_2-B_1)n_1.$$

Together these give

$$(B_2-B_1)n_2\le E_2-E_1\le(B_2-B_1)n_1,$$

and dividing by $B_2-B_1>0$ gives $n_2\le n_1$. The first trial inequality also reads $h_2-h_1\ge B_1(n_1-n_2)$, which is nonnegative if $B_1\ge0$. If $N$ is positive semidefinite, then $n_2\ge0$ and so $E_2\ge E_1$.

**Q:** What are the states and operators in the formal version?

**A:** A state is a complex vector over a finite index type `n`, and an operator is a matrix. An index may label an orbital, a determinant or a member of any other orthonormal basis.

```lean
import Mathlib

open Matrix
open scoped ComplexOrder

namespace CoreLevelShift

noncomputable section

variable {n : Type*} [Fintype n]

/-- The real part of `⟨x, A x⟩`, which for Hermitian `A` and normalised `x` is the
expectation value of `A` in the state `x`. -/
def expect (A : Matrix n n ℂ) (x : n → ℂ) : ℝ := (star x ⬝ᵥ A *ᵥ x).re
```

`expect` takes a real part, which loses nothing for a Hermitian matrix. It does not divide by the norm, so normalisation has to come from elsewhere.

```lean
/-- The Hamiltonian `H + B N`, in which the core occupation `N` is penalised by the shift `B`. -/
def shifted (H N : Matrix n n ℂ) (B : ℝ) : Matrix n n ℂ := H + (B : ℂ) • N
```

Here `B` is the energy charged per unit of core occupation. One number multiplies all of $N$. If you weight the core orbitals differently inside $N$, the theorem speaks of the weighted occupation.

**Q:** And "ground vector"? I hope the variational principle isn't hidden in the definition.

**A:** It isn't. The definition asks for a unit vector, an eigenvalue equation, and no real eigenvalue below `E`.

```lean
/-- `x` is a normalised eigenvector of `A` with eigenvalue `E`, and no real eigenvalue of `A`
lies below `E`. -/
structure IsGround (A : Matrix n n ℂ) (E : ℝ) (x : n → ℂ) : Prop where
  unit : star x ⬝ᵥ x = 1
  eigen : A *ᵥ x = (E : ℂ) • x
  lowest : ∀ (μ : ℝ) (y : n → ℂ), y ≠ 0 → A *ᵥ y = (μ : ℂ) • y → E ≤ μ
```

Degeneracy is allowed: the results hold for any choice of ground vector at each shift. Two small lemmas then record that $\langle H+BN\rangle=\langle H\rangle+B\langle N\rangle$ and that the shifted matrix is Hermitian.

```lean
/-- The expectation value of the shifted Hamiltonian is `⟨H⟩ + B ⟨N⟩`. -/
theorem expect_shifted (H N : Matrix n n ℂ) (B : ℝ) (x : n → ℂ) :
    expect (shifted H N B) x = expect H x + B * expect N x := by
  unfold expect shifted
  rw [Matrix.add_mulVec, Matrix.smul_mulVec, dotProduct_add, dotProduct_smul, smul_eq_mul,
    Complex.add_re, Complex.re_ofReal_mul]

omit [Fintype n] in
/-- The shifted Hamiltonian is Hermitian when `H` and `N` are. -/
theorem shifted_isHermitian {H N : Matrix n n ℂ} (hH : H.IsHermitian) (hN : N.IsHermitian)
    (B : ℝ) : (shifted H N B).IsHermitian := by
  rw [Matrix.IsHermitian, shifted, Matrix.conjTranspose_add, Matrix.conjTranspose_smul,
    hH.eq, hN.eq]
  simp
```

**Q:** So where does the variational bound come from?

**A:** From the spectral theorem. For Hermitian $A$ with lowest eigenvalue $E$, expand a unit vector $y$ in orthonormal eigenvectors of $A$, with coefficients $c_j$ and eigenvalues $\lambda_j$:

$$\langle y,(A-E)y\rangle=\sum_j(\lambda_j-E)|c_j|^2\ge0.$$

If the sum vanishes, only components with $\lambda_j=E$ survive, so $Ay=Ey$.

The Lean proof first shows that $A-E$ is positive semidefinite. It takes an eigenvector of $A-E$, adds $E$ to its eigenvalue to get an eigenvalue of $A$, and applies `lowest`.

```lean
variable [DecidableEq n]

/-- If `E` is the ground energy of a Hermitian `A`, then `A - E` is positive semidefinite. -/
theorem IsGround.posSemidef {A : Matrix n n ℂ} {E : ℝ} {x : n → ℂ} (h : IsGround A E x)
    (hA : A.IsHermitian) : (A - (E : ℂ) • (1 : Matrix n n ℂ)).PosSemidef := by
  have hS : (A - (E : ℂ) • (1 : Matrix n n ℂ)).IsHermitian := by
    rw [Matrix.IsHermitian, Matrix.conjTranspose_sub, Matrix.conjTranspose_smul,
      Matrix.conjTranspose_one, hA.eq]
    simp
  rw [hS.posSemidef_iff_eigenvalues_nonneg]
  intro i
  have hv := hS.mulVec_eigenvectorBasis i
  have hne : (hS.eigenvectorBasis i).ofLp ≠ 0 := by
    intro h0
    apply hS.eigenvectorBasis.orthonormal.ne_zero i
    ext j
    exact congrFun h0 j
  -- an eigenvector of `A - E` is an eigenvector of `A`, with eigenvalue raised by `E`
  have hle := h.lowest (hS.eigenvalues i + E) _ hne (by
    rw [Matrix.sub_mulVec, Matrix.smul_mulVec, Matrix.one_mulVec] at hv
    ext j
    have hj := congrFun hv j
    simp only [Pi.sub_apply, Pi.smul_apply, smul_eq_mul, Complex.real_smul] at hj ⊢
    push_cast
    linear_combination hj)
  change (0 : ℝ) ≤ hS.eigenvalues i
  linarith
```

The bound follows by evaluating this positive semidefinite matrix in $y$. For the equality case, `dotProduct_mulVec_zero_iff` turns a vanishing expectation value into $(A-E)y=0$.

```lean
/-- Variational principle: for Hermitian `A` every normalised trial state has energy at least
`E`, and a trial state with energy exactly `E` is an eigenvector. -/
theorem IsGround.variational {A : Matrix n n ℂ} {E : ℝ} {x y : n → ℂ} (h : IsGround A E x)
    (hA : A.IsHermitian) (hy : star y ⬝ᵥ y = 1) :
    E ≤ expect A y ∧ (expect A y = E → A *ᵥ y = (E : ℂ) • y) := by
  have hP := h.posSemidef hA
  have h0 := Complex.le_def.mp (hP.dotProduct_mulVec_nonneg y)
  have hre : (star y ⬝ᵥ (A - (E : ℂ) • (1 : Matrix n n ℂ)) *ᵥ y).re = expect A y - E := by
    rw [Matrix.sub_mulVec, Matrix.smul_mulVec, Matrix.one_mulVec, dotProduct_sub,
      dotProduct_smul, hy, smul_eq_mul, mul_one, Complex.sub_re, Complex.ofReal_re, expect]
  constructor
  · have h1 := h0.1
    rw [hre, Complex.zero_re] at h1
    linarith
  · intro he
    have hz : star y ⬝ᵥ (A - (E : ℂ) • (1 : Matrix n n ℂ)) *ᵥ y = 0 := by
      apply Complex.ext
      · rw [hre, he, sub_self, Complex.zero_re]
      · exact h0.2.symm
    have hk := (hP.dotProduct_mulVec_zero_iff y).mp hz
    rw [Matrix.sub_mulVec, Matrix.smul_mulVec, Matrix.one_mulVec] at hk
    exact sub_eq_zero.mp hk

omit [DecidableEq n] in
/-- The expectation value of `A` in its ground vector is the ground energy. -/
theorem IsGround.energy {A : Matrix n n ℂ} {E : ℝ} {x : n → ℂ} (h : IsGround A E x) :
    expect A x = E := by
  rw [expect, h.eigen, dotProduct_smul, h.unit, smul_eq_mul, mul_one, Complex.ofReal_re]
```

**Q:** Then the two trial-state inequalities should be short.

**A:** They are. In the next proof `a` is the first inequality, `b` the second, and `c` and `d` are the identities $E_i=h_i+B_in_i$. After `expect_shifted` has split the expectation values, `linarith` combines them.

```lean
variable {H N : Matrix n n ℂ} {B₁ B₂ E₁ E₂ : ℝ} {x₁ x₂ : n → ℂ}

/-- For Hermitian `H` and `N`, the change of the ground energy between two shifts lies between
the change of shift times the final and times the initial core occupation. -/
theorem energy_bracket (hH : H.IsHermitian) (hN : N.IsHermitian)
    (h₁ : IsGround (shifted H N B₁) E₁ x₁) (h₂ : IsGround (shifted H N B₂) E₂ x₂) :
    (B₂ - B₁) * expect N x₂ ≤ E₂ - E₁ ∧ E₂ - E₁ ≤ (B₂ - B₁) * expect N x₁ := by
  -- each ground vector serves as trial state for the other Hamiltonian
  have a := (h₁.variational (shifted_isHermitian hH hN B₁) h₂.unit).1
  have b := (h₂.variational (shifted_isHermitian hH hN B₂) h₁.unit).1
  have c := h₁.energy
  have d := h₂.energy
  rw [expect_shifted] at a b c d
  constructor <;> linarith
```

The main theorem cancels the positive factor $B_2-B_1$ to get `hocc`, the statement $n_2\le n_1$. The other two conclusions are the two remarks I made after the bracket.

```lean
/-- Let `H` be Hermitian, `N` positive semidefinite and `0 ≤ B₁ < B₂`. Going from a ground
vector at shift `B₁` to one at `B₂`, the core occupation does not increase, and neither `⟨H⟩`
nor the ground energy decreases. -/
theorem core_occupation_antitone (hH : H.IsHermitian) (hN : N.PosSemidef)
    (hB₁ : 0 ≤ B₁) (hB : B₁ < B₂)
    (h₁ : IsGround (shifted H N B₁) E₁ x₁) (h₂ : IsGround (shifted H N B₂) E₂ x₂) :
    expect N x₂ ≤ expect N x₁ ∧ expect H x₁ ≤ expect H x₂ ∧ E₁ ≤ E₂ := by
  obtain ⟨hl, hu⟩ := energy_bracket hH hN.isHermitian h₁ h₂
  have hocc : expect N x₂ ≤ expect N x₁ :=
    le_of_mul_le_mul_left (hl.trans hu) (sub_pos.2 hB)
  have a := (h₁.variational (shifted_isHermitian hH hN.isHermitian B₁) h₂.unit).1
  have c := h₁.energy
  rw [expect_shifted] at a c
  have hpos : 0 ≤ expect N x₂ := (Complex.le_def.mp (hN.dotProduct_mulVec_nonneg x₂)).1
  refine ⟨hocc, ?_, ?_⟩
  · linarith [mul_le_mul_of_nonneg_left hocc hB₁]
  · linarith [mul_nonneg (sub_pos.2 hB).le hpos]
```

**Q:** You list $B_1\ge0$ and a positive semidefinite $N$. Does the occupation need either?

**A:** No. The occupation inequality uses only that $H$ and $N$ are Hermitian and that $B_1<B_2$. The sign of $B_1$ enters for $\langle H\rangle$, and the positivity of $N$ for the ground energy.

For shifts $B_1<B_2\le0$ the order of $\langle H\rangle$ is reversed. The second trial inequality gives $h_2-h_1\le B_2(n_1-n_2)\le0$: as an attractive shift is weakened, the state moves back towards the minimum of $\langle H\rangle$.

```lean
/-- For Hermitian `H` and `N` and shifts `B₁ < B₂ ≤ 0`, the value of `⟨H⟩` in the ground vector does
not increase from `B₁` to `B₂`. -/
theorem expect_reversed_of_nonpos (hH : H.IsHermitian) (hN : N.IsHermitian)
    (hB₂ : B₂ ≤ 0) (hB : B₁ < B₂)
    (h₁ : IsGround (shifted H N B₁) E₁ x₁) (h₂ : IsGround (shifted H N B₂) E₂ x₂) :
    expect H x₂ ≤ expect H x₁ := by
  obtain ⟨hl, hu⟩ := energy_bracket hH hN h₁ h₂
  have hocc : expect N x₂ ≤ expect N x₁ :=
    le_of_mul_le_mul_left (hl.trans hu) (sub_pos.2 hB)
  have b := (h₂.variational (shifted_isHermitian hH hN B₂) h₁.unit).1
  have d := h₂.energy
  rw [expect_shifted] at b d
  linarith [mul_nonneg (neg_nonneg.2 hB₂) (sub_nonneg.2 hocc)]
```

**Q:** "Does not increase" is weak. I raise $B$ because I want a decrease.

**A:** You get a strict one whenever $x_1$ is not an eigenvector of $N$. Suppose $n_2=n_1$. The bracket closes to $E_2-E_1=(B_2-B_1)n_1$, so $x_1$ has energy exactly $E_2$ at shift $B_2$. By the equality case it is an eigenvector there too. Subtracting its two eigenvalue equations gives

$$(B_2-B_1)Nx_1=(E_2-E_1)x_1=(B_2-B_1)n_1x_1,$$

hence $Nx_1=n_1x_1$, a contradiction. In the code, `e₁` and `e₂` are the two eigenvalue equations, and `linear_combination` subtracts them component by component.

```lean
/-- For Hermitian `H` and `N` and `B₁ < B₂`, the core occupation strictly decreases if the
ground vector at `B₁` is not an eigenvector of `N`. -/
theorem core_occupation_strict (hH : H.IsHermitian) (hN : N.IsHermitian) (hB : B₁ < B₂)
    (h₁ : IsGround (shifted H N B₁) E₁ x₁) (h₂ : IsGround (shifted H N B₂) E₂ x₂)
    (hx : ∀ ν : ℝ, N *ᵥ x₁ ≠ (ν : ℂ) • x₁) : expect N x₂ < expect N x₁ := by
  obtain ⟨hl, hu⟩ := energy_bracket hH hN h₁ h₂
  refine lt_of_le_of_ne (le_of_mul_le_mul_left (hl.trans hu) (sub_pos.2 hB)) fun heq => ?_
  rw [heq] at hl
  have hE : E₂ - E₁ = (B₂ - B₁) * expect N x₁ := le_antisymm hu hl
  have c := h₁.energy
  rw [expect_shifted] at c
  -- equal occupations make `x₁` a ground vector at both shifts, hence an eigenvector of `N`
  have e₂ := (h₂.variational (shifted_isHermitian hH hN B₂) h₁.unit).2
    (by rw [expect_shifted]; linarith)
  have e₁ := h₁.eigen
  rw [shifted, Matrix.add_mulVec, Matrix.smul_mulVec] at e₁ e₂
  have hEc : (E₂ : ℂ) - E₁ = (B₂ - B₁) * (expect N x₁ : ℂ) := by exact_mod_cast hE
  have hne : (B₂ : ℂ) - B₁ ≠ 0 := by exact_mod_cast (sub_pos.2 hB).ne'
  apply hx (expect N x₁)
  ext j
  have f₁ := congrFun e₁ j
  have f₂ := congrFun e₂ j
  simp only [Pi.add_apply, Pi.smul_apply, smul_eq_mul] at f₁ f₂ ⊢
  apply mul_left_cancel₀ hne
  linear_combination f₂ - f₁ + x₁ j * hEc
```

**Q:** Show me the smallest case in which something happens.

**A:** Take one electron, one core orbital and one valence orbital, with real coupling $t\neq0$ and the core level $\Delta>0$ below the valence level:

$$H=\begin{pmatrix}-\Delta&t\\t&0\end{pmatrix},\qquad N=\begin{pmatrix}1&0\\0&0\end{pmatrix}.$$

With $d=B-\Delta$, diagonalising $H+BN$ gives the core occupation

$$n(B)=\frac12\left(1-\frac{d}{\sqrt{d^2+4t^2}}\right).$$

It falls strictly, passes $1/2$ at $B=\Delta$ and tends to zero for large $B$. At $t=0$ the ground vector is an eigenvector of $N$ for every $B\neq\Delta$. The occupation is then 1 below $\Delta$ and 0 above, so it can stay constant between two shifts, but it can also drop. Not being an eigenvector is therefore sufficient for a strict decrease, but not necessary.

**Q:** That is one electron again. Where are my correlated electrons?

**A:** In the choice of basis. Let `ι` label the spin orbitals and let `core` be a finite set of them. A $k$-electron determinant is a subset $s$ of `ι` with $k$ elements, and the core number operator is diagonal, with entry $|s\cap\mathrm{core}|$.

```lean
variable {ι : Type*} [Fintype ι] [DecidableEq ι] {k : ℕ}

/-- The core number operator on `k`-electron determinants: it counts the occupied spin orbitals
that belong to `core`. -/
def coreNumber (core : Finset ι) (k : ℕ) :
    Matrix {s : Finset ι // s.card = k} {s : Finset ι // s.card = k} ℂ :=
  Matrix.diagonal fun s => ((s.1 ∩ core).card : ℂ)
```

For a CI vector $x$ with coefficients $x_s$, a diagonal matrix gives

$$\langle x,Nx\rangle=\sum_s\overline{x_s}\,|s\cap\mathrm{core}|\,x_s=\sum_s|x_s|^2\,|s\cap\mathrm{core}|.$$

For a normalised state this is the mean number of electrons in core spin orbitals. The docstrings call these "core electrons": they are electrons of the valence calculation that occupy core orbitals, not the ones that were removed. The Lean proof compares the sums term by term.

```lean
/-- For any CI vector `x`, normalised or not, `expect (coreNumber core k) x` is the sum over
determinants of the squared modulus of the CI coefficient times the number of core electrons. -/
theorem expect_coreNumber (core : Finset ι) (x : {s : Finset ι // s.card = k} → ℂ) :
    expect (coreNumber core k) x = ∑ s, ‖x s‖ ^ 2 * ((s.1 ∩ core).card : ℝ) := by
  simp only [expect, coreNumber, dotProduct, Matrix.mulVec_diagonal, Pi.star_apply,
    Complex.re_sum]
  refine Finset.sum_congr rfl fun s _ => ?_
  rw [Complex.sq_norm, Complex.normSq_apply]
  simp only [Complex.star_def, Complex.mul_re, Complex.mul_im, Complex.conj_re,
    Complex.conj_im, Complex.natCast_re, Complex.natCast_im]
  ring
```

The last theorem rewrites both sums as expectation values and applies the energy bracket. The CI vectors are arbitrary apart from being ground vectors, so no single-determinant form is assumed.

```lean
/-- In full configuration interaction with a Hermitian Hamiltonian, raising the core shift from
`B₁` to `B₂` does not increase the mean number of core electrons in the ground vector. -/
theorem ci_core_electrons_antitone (core : Finset ι)
    {H : Matrix {s : Finset ι // s.card = k} {s : Finset ι // s.card = k} ℂ}
    {x₁ x₂ : {s : Finset ι // s.card = k} → ℂ} (hH : H.IsHermitian) (hB : B₁ < B₂)
    (h₁ : IsGround (shifted H (coreNumber core k) B₁) E₁ x₁)
    (h₂ : IsGround (shifted H (coreNumber core k) B₂) E₂ x₂) :
    ∑ s, ‖x₂ s‖ ^ 2 * ((s.1 ∩ core).card : ℝ) ≤
      ∑ s, ‖x₁ s‖ ^ 2 * ((s.1 ∩ core).card : ℝ) := by
  have hN : (coreNumber core k).IsHermitian := by
    rw [Matrix.IsHermitian, coreNumber, Matrix.diagonal_conjTranspose]
    congr 1
    funext s
    simp
  obtain ⟨hl, hu⟩ := energy_bracket hH hN h₁ h₂
  rw [← expect_coreNumber, ← expect_coreNumber]
  exact le_of_mul_le_mul_left (hl.trans hu) (sub_pos.2 hB)

end

end CoreLevelShift
```

```lean
#print axioms CoreLevelShift.core_occupation_antitone
#print axioms CoreLevelShift.expect_reversed_of_nonpos
#print axioms CoreLevelShift.core_occupation_strict
#print axioms CoreLevelShift.ci_core_electrons_antitone
```

```
'CoreLevelShift.core_occupation_antitone' depends on axioms: [propext, Classical.choice, Quot.sound]
'CoreLevelShift.expect_reversed_of_nonpos' depends on axioms: [propext, Classical.choice, Quot.sound]
'CoreLevelShift.core_occupation_strict' depends on axioms: [propext, Classical.choice, Quot.sound]
'CoreLevelShift.ci_core_electrons_antitone' depends on axioms: [propext, Classical.choice, Quot.sound]
```

**Q:** What should I still be careful about in my own runs?

**A:** First, $H$ and $N$ must be the same at both shifts. In a self-consistent-field calculation the Fock operator changes with the orbitals, so the theorem does not apply to its iterated orbitals. Reoptimising the active orbitals between runs changes the determinant space, so the theorem does not cover that either. The two trial-state inequalities do still give $n_2\le n_1$ if both runs reach the global minimum of $\langle H+BN\rangle$ over the same set of normalised states, with the same many-electron $H$ and $N$; a local minimum carries no such guarantee. A truncated CI in a fixed determinant space is fine: use `core_occupation_antitone` with the truncated matrices.

Second, the vectors must be true ground vectors in an orthonormal basis. A non-orthogonal basis has to be orthogonalised first, and the theorems say nothing about excited states, fixed-node Monte Carlo states or an infinite-dimensional space.

Third, a falling occupation need not reach zero. If $k$ exceeds the number of non-core spin orbitals, every determinant has an electron in a core spin orbital, whatever the shift.

**Q:** So if my core occupation rises when I raise $B$?

**A:** For exact diagonalisation with fixed matrices in a finite basis, $\langle N\rangle$ in the ground state cannot rise. Look for an unconverged state, a root that is not the lowest, an $H$ or $N$ that changed between the runs, or a reported occupation that is not the expectation value of the $N$ you penalise.
